import Mathlib

/-!
# Shift of contact barriers with the charge neutrality level

Two metals with work functions a and b contact the same semiconductor, which has electron affinity x and band gap g. The metal with work function a serves the n-type region, the one with b the p-type region. The charge neutrality level of the interface states lies v below the local vacuum level of the semiconductor, at both contacts. The n-barrier runs from the Fermi level up to the conduction band edge, the p-barrier from the valence band edge up to the Fermi level. Two premises are used: the n-barrier of a metal depends linearly on its work function, with slope s, and equals v − x when the work function is v; the n-barrier and p-barrier of one metal add up to g. The derivatives are taken with respect to v, with all other quantities fixed.
-/

open Real

namespace ShiftOfContactBarriersWithThe

/-- The n-barrier of the metal with work function a, (v − x) + s(a − v), changes with the depth v of the charge neutrality level at the rate 1 − s. -/
theorem deriv_n_barrier_wrt_neutrality_depth (v x s a : ℝ) (hv : 0 < v) (hx : 0 < x) (hs : 0 < s) (ha : 0 < a) :
    deriv (fun v ↦ v - x + s * (a - v)) v = 1 - s := by
  have hder : HasDerivAt (fun v ↦ v - x + s * (a - v)) _ v :=
    ((hasDerivAt_id' _).sub_const x).fun_add (((hasDerivAt_id' _).const_sub a).const_mul s)
  rw [hder.deriv]
  ring

/-- The p-barrier of the metal with work function b, g − (v − x) − s(b − v), changes with the depth v of the charge neutrality level at the rate −(1 − s). -/
theorem deriv_p_barrier_wrt_neutrality_depth (v x g s b : ℝ) (hv : 0 < v) (hx : 0 < x) (hg : 0 < g) (hs : 0 < s) (hb : 0 < b) :
    deriv (fun v ↦ g - (v - x) - s * (b - v)) v = -(1 - s) := by
  have hder : HasDerivAt (fun v ↦ g - (v - x) - s * (b - v)) _ v :=
    (((hasDerivAt_id' _).sub_const x).const_sub g).fun_sub (((hasDerivAt_id' _).const_sub b).const_mul s)
  rw [hder.deriv]
  ring

end ShiftOfContactBarriersWithThe
